import Mathlib

/-!
# Momentum diffusion of a two-level atom in laser light: algebraic identities

A two-level atom at rest is driven by a classical laser (dipole and rotating-wave approximations) and decays by Markovian spontaneous emission. Ga is the decay rate Γ, Om the Rabi frequency Ω, and dl the detuning δ (laser minus atomic frequency). Lam is Λ = 4δ² + Γ², gr is g = Γ²/Λ, and sat and ss both denote the saturation parameter s = 2Ω²/Λ. al is α = ∂ ln Ω, with ∂ the spatial derivative along a fixed direction.

The diffusion coefficient, half the long-time growth rate of the momentum variance along that direction, is taken as given. Its phase-gradient term contains the factor 1 + Q, where Qf is Q = s(1 − 4g)/(1 + s)², the Mandel parameter of the fluorescence. Its dipole-force term is ħ²α²ΓsA/[4(1 + s)], with A = [1 + (4g − 1)s + 3s² + s³/g]/(1 + s)², and behaves as ħ²α²Γs/(4g) at large s.
-/

open Real

namespace MomentumDiffusionOfATwoLevel

/-- The Mandel parameter Q = s(1 − 4g)/(1 + s)² equals s(4δ² − 3Γ²)/[(1 + s)²(4δ² + Γ²)]. -/
theorem mandel_parameter_in_terms_of_detuning_and_decay_rate (Ga Om dl Lam gr sat Qf : ℝ) (hGa : 0 < Ga) (hOm : 0 < Om) (hne : Lam ≠ 0)
    (hne1 : (1 + sat) ^ 2 ≠ 0) (hne2 : (1 + sat) ^ 2 * (4 * dl ^ 2 + Ga ^ 2) ≠ 0)
    (eLam : Lam = 4 * dl ^ 2 + Ga ^ 2) (egr : gr = Ga ^ 2 / Lam)
    (esat : sat = 2 * Om ^ 2 / Lam) (eQf : Qf = sat * (1 - 4 * gr) / (1 + sat) ^ 2) :
    Qf = sat * (4 * dl ^ 2 - 3 * Ga ^ 2) / ((1 + sat) ^ 2 * (4 * dl ^ 2 + Ga ^ 2)) := by
  subst eQf esat egr eLam
  field_simp
  ring

/-- The strong-field expression for the dipole-force diffusion divided by ħ², α²Γs/(4g), equals (αΩ)²/(2Γ) at any detuning. Here αΩ is the gradient ∂Ω of the Rabi frequency. -/
theorem strong_field_dipole_diffusion_in_terms_of_rabi_gradient (Ga Om dl al Lam gr sat : ℝ) (hGa : 0 < Ga) (hOm : 0 < Om) (hne : Lam ≠ 0)
    (hne1 : 4 * gr ≠ 0) (eLam : Lam = 4 * dl ^ 2 + Ga ^ 2) (egr : gr = Ga ^ 2 / Lam)
    (esat : sat = 2 * Om ^ 2 / Lam) :
    al ^ 2 * Ga * sat / (4 * gr) = (al * Om) ^ 2 / (2 * Ga) := by
  subst esat egr eLam
  field_simp
  ring

/-- On resonance, where g = 1, the factor A of the dipole-force diffusion equals 1 + s for every s > 0. -/
theorem dipole_diffusion_factor_on_resonance (ss : ℝ) (hss : 0 < ss) :
    (1 + (4 * 1 - 1) * ss + 3 * ss ^ 2 + ss ^ 3 / 1) / (1 + ss) ^ 2 = 1 + ss := by
  field_simp
  ring

end MomentumDiffusionOfATwoLevel
